import Mathlib

/-!
# Phonon replicas of a displaced oscillator: a Charlier recurrence and a fourth-moment identity

An optical transition couples linearly to a harmonic, dispersionless longitudinal-optical phonon mode, in the Condon approximation; s is the Huang–Rhys factor. The overlap of initial level n with final level m of the displaced oscillator is proportional to the Charlier polynomial Cₙ(m; s). With y standing for m, treated as a positive real number,

C₁ = 1 − y/s,
C₂ = 1 − 2y/s + y(y−1)/s²,
C₃ = 1 − 3y/s + 3y(y−1)/s² − y(y−1)(y−2)/s³.

The initial levels are populated incoherently; nb is the mean of n and n2 is the mean of n². Over the replica spectrum, the net number m − n of emitted phonons has the second and fourth central moments

μ₂ = (2·nb + 1)s,
μ₄ = (2·nb + 1)s + 3(2·n2 + 2·nb + 1)s².

These expressions are taken as given.
-/

open Real

namespace PhononReplicasOfADisplacedOscillator

/-- For positive s and y, the Charlier polynomials satisfy the three-term recurrence at n = 2: y·C₂ = −s·C₃ + (2 + s)·C₂ − 2·C₁. -/
theorem charlier_recurrence_at_degree_two (s y : ℝ) (hs : 0 < s) (hy : 0 < y) :
    y * (1 - 2 * y / s + y * (y - 1) / s ^ 2) = (-s) * (1 - 3 * y / s + 3 * y * (y - 1) / s ^ 2 - y * (y - 1) * (y - 2) / s ^ 3) + (2 + s) * (1 - 2 * y / s + y * (y - 1) / s ^ 2) - 2 * (1 - y / s) := by
  field_simp
  ring

/-- For positive s, nb and n2, the given expressions for the central moments of the replica spectrum satisfy μ₄ − μ₂ − 3μ₂² = 6s²(n2 − 2·nb² − nb). -/
theorem replica_fourth_moment_combination (s nb n2 : ℝ) (hs : 0 < s) (hnb : 0 < nb) (hn2 : 0 < n2) :
    (2 * nb + 1) * s + 3 * (2 * n2 + 2 * nb + 1) * s ^ 2 - (2 * nb + 1) * s - 3 * ((2 * nb + 1) * s) ^ 2 = 6 * s ^ 2 * (n2 - 2 * nb ^ 2 - nb) := by
  ring

end PhononReplicasOfADisplacedOscillator
